import Mathlib

/-!
# Oxide growth on iron with removal at the outer face

A flat, compact oxide film on iron grows in oxygen while a diketone vapour removes oxide at its outer face at constant speed w. Mobile oxygen diffuses inward through the oxide with diffusivity Dd and reacts at the metal. Its concentration at the outer face is C0, and each oxygen atom consumed makes a volume Om of oxide.

The oxide thickness is x. When the reaction at the metal is fast, x changes at the rate k/(2x) − w, where k is the parabolic growth constant (x² = k·t from bare metal without removal). For a finite reaction rate, ks is the rate constant at the metal: oxygen consumed per area and time, divided by its concentration there.

In the steady film with drift, the oxide moves outward at speed w, z is the depth measured inward from the outer face, and prof is the mobile-oxygen concentration at z.
-/

open Real

namespace OxideGrowthOnIronWithRemoval

/-- At the steady oxide thickness k/(2w), the derivative of the thickening rate k/(2x) − w with respect to the thickness x is −2w²/k. -/
theorem deriv_thickening_rate_at_steady_thickness (k w : ℝ) (hk : 0 < k) (hw : 0 < w) :
    deriv (fun x ↦ k / (2 * x) - w) (k / (2 * w)) = (-2) * w ^ 2 / k := by
  have hder : HasDerivAt (fun x ↦ k / (2 * x) - w) _ (k / (2 * w)) :=
    ((hasDerivAt_const _ k).fun_div ((hasDerivAt_id' _).const_mul 2) (by positivity)).sub_const w
  rw [hder.deriv]
  field_simp
  ring

/-- For the exponential concentration profile prof, the inward flux of mobile oxygen by diffusion and drift equals w/Om, the consumption at the metal in the steady state. -/
theorem oxygen_profile_satisfies_diffusion_drift_balance (w z Dd Om C0 prof : ℝ) (hw : 0 < w) (hz : 0 < z) (hDd : 0 < Dd) (hOm : 0 < Om)
    (hC0 : 0 < C0) (eprof : prof = (C0 + 1 / Om) * exp ((-w) * z / Dd) - 1 / Om) :
    (-Dd) * deriv (fun z ↦ (C0 + 1 / Om) * exp ((-w) * z / Dd) - 1 / Om) z - w * prof = w / Om := by
  subst eprof
  have hder : HasDerivAt (fun z ↦ (C0 + 1 / Om) * exp ((-w) * z / Dd) - 1 / Om) _ z :=
    ((((hasDerivAt_id' _).const_mul (-w)).div_const Dd).exp.const_mul (C0 + 1 / Om)).sub_const (1 / Om)
  rw [hder.deriv]
  field_simp
  ring

/-- The oxide growth rate with diffusion and interface reaction in series, Om·C0/(x/Dd + 1/ks), equals the parabolic-law rate k/(2x) with k = 2·Om·Dd·C0 and x replaced by x + Dd/ks. -/
theorem growth_rate_with_interface_reaction_eq_shifted_parabolic_rate (x Dd Om C0 ks : ℝ) (hx : 0 < x) (hDd : 0 < Dd) (hOm : 0 < Om) (hC0 : 0 < C0)
    (hks : 0 < ks) :
    Om * C0 / (x / Dd + 1 / ks) = 2 * Om * Dd * C0 / (2 * (x + Dd / ks)) := by
  field_simp

end OxideGrowthOnIronWithRemoval
